import Mathlib

/-!
# Boron removal from silicon by equal slag batches

Molten silicon is treated with equal, fresh, boron-free batches of slag. Each batch reaches equilibrium and is completely separated; the silicon and slag masses stay constant, and boron leaves the silicon only into the slag. The partition ratio, boron mass fraction in the slag over that in the silicon, is constant.

M is the number of batches, treated as continuous, and x is the partition ratio times the total slag-to-silicon mass ratio. The fraction of boron left is then (1 + x/M)^(−M).

In a treatment with three batches, w is the mass ratio of one batch to the silicon, c1 and c3 are the boron mass fractions in the silicon after the first and third batches, and Lx is the partition ratio inferred from them. The fall in the logarithm of the boron content per batch is q = ln(1 + w·Lx), so the same total slag mass has x = 3(e^q − 1).
-/

open Real

namespace BoronRemovalFromSiliconByEqual

/-- The derivative of M ln(1 + x/M), the negative logarithm of the boron fraction left, with respect to the number of batches M at fixed x is ln(1 + x/M) − (x/M)/(1 + x/M). -/
theorem deriv_neg_log_fraction_left_wrt_batch_number (x M : ℝ) (hx : 0 < x) (hM : 0 < M) :
    deriv (fun M ↦ M * log (1 + x / M)) M = log (1 + x / M) - x / M / (1 + x / M) := by
  have hder : HasDerivAt (fun M ↦ M * log (1 + x / M)) _ M :=
    (hasDerivAt_id' _).fun_mul ((((hasDerivAt_const _ x).fun_div (hasDerivAt_id' _) (by positivity)).const_add 1).log (by positivity))
  rw [hder.deriv]
  field_simp
  ring

/-- The squared sensitivities of the inferred partition ratio to relative changes in the two boron readings c1 and c3 add up to (1 + w·Lx)²/(2w²). -/
theorem partition_ratio_sensitivity_to_boron_readings (w c1 c3 Lx : ℝ) (hw : 0 < w) (hc1 : 0 < c1) (hc3 : 0 < c3)
    (eLx : Lx = (√(c1 / c3) - 1) / w) :
    (c1 * deriv (fun c1 ↦ (√(c1 / c3) - 1) / w) c1) ^ 2 + (c3 * deriv (fun c3 ↦ (√(c1 / c3) - 1) / w) c3) ^ 2 = (1 + w * Lx) ^ 2 / (2 * w ^ 2) := by
  subst eLx
  have hder1 : HasDerivAt (fun c1 ↦ (√(c1 / c3) - 1) / w) _ c1 :=
    ((((hasDerivAt_id' _).div_const c3).sqrt (by positivity)).sub_const 1).div_const w
  have hder2 : HasDerivAt (fun c3 ↦ (√(c1 / c3) - 1) / w) _ c3 :=
    ((((hasDerivAt_const _ c1).fun_div (hasDerivAt_id' _) (by positivity)).sqrt (by positivity)).sub_const 1).div_const w
  rw [hder1.deriv, hder2.deriv]
  grind

/-- At fixed boron readings, the derivative of the inferred partition ratio with respect to the batch-to-silicon mass ratio w, multiplied by w, equals −Lx. -/
theorem partition_ratio_sensitivity_to_batch_mass_ratio (w c1 c3 Lx : ℝ) (hw : 0 < w) (hc1 : 0 < c1) (hc3 : 0 < c3)
    (eLx : Lx = (√(c1 / c3) - 1) / w) :
    w * deriv (fun w ↦ (√(c1 / c3) - 1) / w) w = -Lx := by
  subst eLx
  have hder : HasDerivAt (fun w ↦ (√(c1 / c3) - 1) / w) _ w :=
    (hasDerivAt_const _ (√(c1 / c3) - 1)).fun_div (hasDerivAt_id' _) (by positivity)
  rw [hder.deriv]
  field_simp
  ring

/-- For the total slag mass of the three-batch treatment divided into M equal batches, the derivative of the logarithm of the boron fraction left with respect to q is −3e^q/(1 + 3(e^q − 1)/M). -/
theorem deriv_log_fraction_left_wrt_log_drop_per_batch (M q : ℝ) (hM : 0 < M) (hq : 0 < q) (hne : 1 + 3 * (exp q - 1) / M ≠ 0) :
    deriv (fun q ↦ (-M) * log (1 + 3 * (exp q - 1) / M)) q = (-3) * exp q / (1 + 3 * (exp q - 1) / M) := by
  have hder : HasDerivAt (fun q ↦ (-M) * log (1 + 3 * (exp q - 1) / M)) _ q :=
    ((((((hasDerivAt_id' _).exp.sub_const 1).const_mul 3).div_const M).const_add 1).log hne).const_mul (-M)
  rw [hder.deriv]
  field_simp

end BoronRemovalFromSiliconByEqual
